import Mathlib

/-!
# Vacancy in a tight-binding chain: Green's function and finite-ring correction

A tight-binding chain has zero site energy and matrix element −tt between neighbours (tt > 0). Writing the energy as z = −tt(x + 1/x), with |x| < 1, the infinite chain's Green's function between sites n apart is g·xⁿ, where 1/g = tt(x − 1/x). The first theorem takes x real and positive.

A vacancy changes the density of states, with levels broadened to half-width η. On a ring, waves returning after one turn add a correction. At the band centre, for a site count s divisible by 4, its ratio to the infinite-chain value is 2 coth(y)·s·exp(−y·s). Here y, defined by sinh y = η/(2·tt), is the inverse decay length, with length counted in sites. The second theorem treats s as a continuous variable.
-/

open Real

namespace VacancyInATightBindingChain

/-- For real x > 0 and tt > 0, the square of the inverse on-site Green's function, 1/g = tt(x − 1/x), equals z² − 4·tt², where z = −tt(x + 1/x). -/
theorem inverse_green_function_sq_eq_energy_sq_sub_four_hopping_sq (x tt : ℝ) (hx : 0 < x) (htt : 0 < tt) :
    (tt * (x - 1 / x)) ^ 2 = (tt * (x + 1 / x)) ^ 2 - 4 * tt ^ 2 := by
  field_simp
  ring

/-- For positive y and s, the factor s·exp(−y·s) in the single-turn correction has derivative (1 − y·s)·exp(−y·s) with respect to the ring size s. -/
theorem deriv_of_ring_correction_size_factor (y s : ℝ) (hy : 0 < y) (hs : 0 < s) :
    deriv (fun s ↦ s * exp ((-y) * s)) s = (1 - y * s) * exp ((-y) * s) := by
  have hder : HasDerivAt (fun s ↦ s * exp ((-y) * s)) _ s :=
    (hasDerivAt_id' _).fun_mul ((hasDerivAt_id' _).const_mul (-y)).exp
  rw [hder.deriv]
  ring

end VacancyInATightBindingChain
